import Mathlib

/-!
# Normal cathode fall and normal current density of a glow discharge

In the cathode layer of a steady glow discharge (thickness d, cathode fall V, pressure p1), electrons ionise with the Townsend coefficient α = a1·p1·exp(−w), where w = b1·p1/(V/d) uses the mean field V/d, and a1, b1 are gas constants. Each ion reaching the cathode releases g1 electrons on average, so the electron balance requires αd = L1, with L1 standing for ln(1 + 1/g1). Hence d = L1·exp(w)/(a1·p1) and V = (b1·L1/a1)·exp(w)/w. The field, supported by ion space charge, is assumed to fall linearly to zero across the layer. Ions drift at the cathode with mobility K1/p1, K1 constant, giving the total current density J = 4(1 + g1)·e1·(K1/p1)·V²/d³, where e1 is the vacuum permittivity. The normal values Vₙ, dₙ, Jₙ are those at w = 1, where V is least. The theorems take these formulas as given.
-/

open Real

namespace NormalCathodeFallAndNormalCurrent

/-- Along the Paschen curve V = (b1·L1/a1)·exp(w)/w, the derivative of the cathode fall with respect to w is (b1·L1/a1)·exp(w)·(w − 1)/w². -/
theorem deriv_cathode_fall (a1 b1 L1 w : ℝ) (ha1 : 0 < a1) (hb1 : 0 < b1) (hL1 : 0 < L1) (hw : 0 < w) :
    deriv (fun w ↦ b1 * L1 / a1 * exp w / w) w = b1 * L1 / a1 * exp w * (w - 1) / w ^ 2 := by
  have hder : HasDerivAt (fun w ↦ b1 * L1 / a1 * exp w / w) _ w :=
    ((hasDerivAt_id' _).exp.const_mul (b1 * L1 / a1)).fun_div (hasDerivAt_id' _) (by positivity)
  rw [hder.deriv]
  ring

/-- The mean field b1·p1/w divided by the Townsend coefficient a1·p1·exp(−w), which is the voltage an electron passes through per pair created, equals (b1/a1)·exp(w)/w. -/
theorem mean_field_div_townsend_coefficient (a1 b1 p1 w : ℝ) (ha1 : 0 < a1) (hb1 : 0 < b1) (hp1 : 0 < p1) (hw : 0 < w) :
    b1 * p1 / w / (a1 * p1 * exp (-w)) = b1 / a1 * exp w / w := by
  simp only [Real.exp_add, Real.exp_sub, Real.exp_neg]
  field_simp

/-- With V/Vₙ = exp(w − 1)/w and d/dₙ = exp(w − 1), the reduced current density J/Jₙ = (V/Vₙ)²/(d/dₙ)³ equals exp(1 − w)/w². -/
theorem reduced_current_density_eq (w : ℝ) (hw : 0 < w) :
    (exp (w - 1) / w) ^ 2 / (exp (w - 1)) ^ 3 = exp (1 - w) / w ^ 2 := by
  simp only [Real.exp_add, Real.exp_sub, Real.exp_neg]
  field_simp

/-- The logarithm of the reduced current density J/Jₙ = exp(1 − w)/w² has derivative −(w + 2)/w with respect to w. -/
theorem deriv_log_reduced_current_density (w : ℝ) (hw : 0 < w) :
    deriv (fun w ↦ log (exp (1 - w) / w ^ 2)) w = (-(w + 2)) / w := by
  have hder : HasDerivAt (fun w ↦ log (exp (1 - w) / w ^ 2)) _ w :=
    (((hasDerivAt_id' _).const_sub 1).exp.fun_div ((hasDerivAt_id' _).fun_pow 2) (by positivity)).log (by positivity)
  rw [hder.deriv]
  field_simp
  ring

/-- The logarithm of the reduced cathode fall V/Vₙ = exp(w − 1)/w has derivative (w − 1)/w with respect to w. -/
theorem deriv_log_reduced_cathode_fall (w : ℝ) (hw : 0 < w) :
    deriv (fun w ↦ log (exp (w - 1) / w)) w = (w - 1) / w := by
  have hder : HasDerivAt (fun w ↦ log (exp (w - 1) / w)) _ w :=
    (((hasDerivAt_id' _).sub_const 1).exp.fun_div (hasDerivAt_id' _) (by positivity)).log (by positivity)
  rw [hder.deriv]
  field_simp

/-- Inserting the normal cathode fall Vₙ = exp(1)·b1·L1/a1 and the normal thickness dₙ = exp(1)·L1/(a1·p1) into the current density formula gives Jₙ = 4(1 + g1)·e1·K1·a1·b1²·p1²/(exp(1)·L1), proportional to the square of the pressure. -/
theorem normal_current_density_proportional_to_pressure_sq (a1 b1 L1 p1 g1 K1 e1 : ℝ) (ha1 : 0 < a1) (hb1 : 0 < b1) (hL1 : 0 < L1) (hp1 : 0 < p1)
    (hg1 : 0 < g1) (hK1 : 0 < K1) (he1 : 0 < e1) :
    4 * (1 + g1) * e1 * (K1 / p1) * (exp 1 * b1 * L1 / a1) ^ 2 / (exp 1 * L1 / (a1 * p1)) ^ 3 = 4 * (1 + g1) * e1 * K1 * a1 * b1 ^ 2 * p1 ^ 2 / (exp 1 * L1) := by
  field_simp

end NormalCathodeFallAndNormalCurrent
